import Mathlib

/-!
# Refilling and Fano factor of a single donor level between two reservoirs

A non-degenerate donor level, either empty or singly occupied, lies well inside the bias window between two reservoirs. Electrons enter from the left at the constant rate gL > 0 when it is empty and leave to the right at the constant rate gR > 0 when it is filled.

The symbol t > 0 is the time since an exit emptied the level, and p is the probability that it is filled at time t. The symbol i1 = I/e is the mean rate of exits, with I the magnitude of the mean current and e the elementary charge. The Fano factor fano is S/(2eI), with S the zero-frequency current noise.

The following expressions are taken as premises:
p = gL/(gL + gR) · (1 − exp(−(gL + gR)t)),
i1 = gL·gR/(gL + gR),
fano = (gL² + gR²)/(gL + gR)².
-/

open Real

namespace RefillingAndFanoFactorOfA

/-- The refilling probability p satisfies the rate equation dp/dt = gL(1 − p) − gR·p for t > 0. -/
theorem refilling_probability_solves_rate_equation (gL gR t p : ℝ) (hgL : 0 < gL) (hgR : 0 < gR) (ht : 0 < t)
    (ep : p = gL / (gL + gR) * (1 - exp ((-(gL + gR)) * t))) :
    deriv (fun t ↦ gL / (gL + gR) * (1 - exp ((-(gL + gR)) * t))) t = gL * (1 - p) - gR * p := by
  subst ep
  have hder : HasDerivAt (fun t ↦ gL / (gL + gR) * (1 - exp ((-(gL + gR)) * t))) _ t :=
    (((hasDerivAt_id' _).const_mul (-(gL + gR))).exp.const_sub 1).const_mul (gL / (gL + gR))
  rw [hder.deriv]
  field_simp
  ring

/-- The correlation of two exits a time t apart, the mean exit rate i1 times the conditional exit rate gR·p, equals i1²(1 − exp(−(gL + gR)t)). -/
theorem correlation_of_two_exits_eq (gL gR t i1 p : ℝ) (hgL : 0 < gL) (hgR : 0 < gR) (ht : 0 < t)
    (ei1 : i1 = gL * gR / (gL + gR)) (ep : p = gL / (gL + gR) * (1 - exp ((-(gL + gR)) * t))) :
    i1 * gR * p = i1 ^ 2 * (1 - exp ((-(gL + gR)) * t)) := by
  subst ep ei1
  ring

/-- The Fano factor equals 1/2 plus the asymmetry term (gL − gR)²/(2(gL + gR)²). -/
theorem fano_eq_half_add_rate_asymmetry (gL gR fano : ℝ) (hgL : 0 < gL) (hgR : 0 < gR)
    (efano : fano = (gL ^ 2 + gR ^ 2) / (gL + gR) ^ 2) :
    fano = 1 / 2 + (gL - gR) ^ 2 / (2 * (gL + gR) ^ 2) := by
  subst efano
  field_simp
  ring

/-- For a Fano factor different from 1, the sum of the entry and exit rates, gL + gR, equals 2·i1/(1 − fano). -/
theorem total_rate_from_current_and_fano (gL gR fano i1 : ℝ) (hgL : 0 < gL) (hgR : 0 < gR) (hne : 1 - fano ≠ 0)
    (efano : fano = (gL ^ 2 + gR ^ 2) / (gL + gR) ^ 2) (ei1 : i1 = gL * gR / (gL + gR)) :
    2 * i1 / (1 - fano) = gL + gR := by
  subst ei1 efano
  grind

end RefillingAndFanoFactorOfA
